import Mathlib

/-!
# Ground-state bond lengths of a diatomic molecule

A ¹Σ diatomic molecule with reduced mass μ moves in a mass-independent potential V = ½k·r_e²ξ²(1 + a₁ξ + …), where ξ = (r − r_e)/r_e. The small parameter ep is ε = B_e/ω_e, the equilibrium rotational constant over the harmonic wavenumber. The mean ground-state distance r_z defines B_z = B_e(r_e/r_z)²; the ground-state rotational constant B_0 defines r_0 = r_e√(B_e/B_0). These first-order perturbation results are taken as given: r_z = r_e(1 − 3a₁ε/2), B_0 = B_e[1 + 3(1 + a₁)ε], r_0 = r_e[1 − 3(1 + a₁)ε/2].

In the first theorem, rr is the internuclear distance r and rs is r_z. In the second, a is a₁. In the third, rr is r_e, a is −3(1 + a₁)/2, and rh is ρ = √(μ/μ′); the primed isotopologue shares r_e and a₁ and has ε′ = ρε.
-/

open Real

namespace GroundStateBondLengthsOfA

/-- For positive r and r_z, 1/r² equals its tangent line at r_z, 1/r_z² − 2(r − r_z)/r_z³, plus the remainder (r − r_z)²(2r + r_z)/(r²r_z³). -/
theorem inverse_square_eq_tangent_plus_remainder (rr rs : ℝ) (hrr : 0 < rr) (hrs : 0 < rs) :
    1 / rs ^ 2 - 2 * (rr - rs) / rs ^ 3 + (rr - rs) ^ 2 * (2 * rr + rs) / (rr ^ 2 * rs ^ 3) = 1 / rr ^ 2 := by
  field_simp
  ring

/-- With the first-order expressions for r_z and B_0 inserted, (B_z − B_0)/B_e has derivative −3 with respect to ε at ε = 0, whatever the cubic coefficient a₁. -/
theorem rotational_constant_gap_slope_eq_neg_three (a : ℝ) (hne : (1 - 3 * a * 0 / 2) ^ 2 ≠ 0) :
    deriv (fun ep ↦ 1 / (1 - 3 * a * ep / 2) ^ 2 - (1 + 3 * (1 + a) * ep)) 0 = -3 := by
  have hder : HasDerivAt (fun ep ↦ 1 / (1 - 3 * a * ep / 2) ^ 2 - (1 + 3 * (1 + a) * ep)) _ 0 :=
    ((hasDerivAt_const _ 1).fun_div (((((hasDerivAt_id' _).const_mul (3 * a)).div_const 2).const_sub 1).fun_pow 2) (by positivity)).fun_sub (((hasDerivAt_id' _).const_mul (3 * (1 + a))).const_add 1)
  rw [hder.deriv]
  ring

/-- For two isotopologues with ρ ≠ 1, the first-order effective distances r_0 = r_e(1 + aε) and r_0′ = r_e(1 + aρε), where a = −3(1 + a₁)/2, satisfy (r_0′ − ρr_0)/(1 − ρ) = r_e. -/
theorem isotope_extrapolation_gives_equilibrium_length (a ep rr rh : ℝ) (hep : 0 < ep) (hrr : 0 < rr) (hrh : 0 < rh) (hne : 1 - rh ≠ 0) :
    (rr * (1 + a * rh * ep) - rh * rr * (1 + a * ep)) / (1 - rh) = rr := by
  field_simp
  ring

end GroundStateBondLengthsOfA
